import Mathlib

/-!
# Interaction energy and growth rate of unstable waves in a binary Bose condensate

Two Bose condensates at zero temperature, without external potential, are described by Gross–Pitaevskii mean-field theory. Their contact couplings are G11, G22 > 0 within the species and G12 between them. At densities ρ₁, ρ₂ the interaction energy density is ε = G11·ρ₁²/2 + G12·ρ₁ρ₂ + G22·ρ₂²/2. The uniform mixture has densities p1, p2 and energy density epsS = ε(p1, p2). For density deviations d1, d2, the quadratic form is QS = G11·d1² + 2·G12·d1·d2 + G22·d2².

For G12² > G11·G22 the lower squared sound speed c₋² is negative, and cc = −c₋² > 0. If both species have the same atomic mass M1, linearised motion gives unstable waves of wave number k the squared growth rate Γ² = cc·k² − hb²·k⁴/(4·M1²), where hb is the reduced Planck constant ħ. This expression is taken as given.
-/

open Real

namespace InteractionEnergyAndGrowthRateOf

/-- When the densities change from p1, p2 by d1, d2 of any size, the change in interaction energy density, minus the linear terms (∂ε/∂p1)·d1 and (∂ε/∂p2)·d2, is exactly QS/2. -/
theorem energy_density_change_minus_linear_terms_eq_half_quadratic_form (G11 G22 p1 p2 G12 d1 d2 QS epsS : ℝ) (hG11 : 0 < G11) (hG22 : 0 < G22) (hp1 : 0 < p1)
    (hp2 : 0 < p2) (eQS : QS = G11 * d1 ^ 2 + 2 * G12 * d1 * d2 + G22 * d2 ^ 2)
    (eepsS : epsS = G11 * p1 ^ 2 / 2 + G12 * p1 * p2 + G22 * p2 ^ 2 / 2) :
    G11 * (p1 + d1) ^ 2 / 2 + G12 * (p1 + d1) * (p2 + d2) + G22 * (p2 + d2) ^ 2 / 2 - epsS - deriv (fun p1 ↦ G11 * p1 ^ 2 / 2 + G12 * p1 * p2 + G22 * p2 ^ 2 / 2) p1 * d1 - deriv (fun p2 ↦ G11 * p1 ^ 2 / 2 + G12 * p1 * p2 + G22 * p2 ^ 2 / 2) p2 * d2 = QS / 2 := by
  subst eepsS eQS
  have hder1 : HasDerivAt (fun p1 ↦ G11 * p1 ^ 2 / 2 + G12 * p1 * p2 + G22 * p2 ^ 2 / 2) _ p1 :=
    (((((hasDerivAt_id' _).fun_pow 2).const_mul G11).div_const 2).fun_add (((hasDerivAt_id' _).const_mul G12).mul_const p2)).add_const (G22 * p2 ^ 2 / 2)
  have hder2 : HasDerivAt (fun p2 ↦ G11 * p1 ^ 2 / 2 + G12 * p1 * p2 + G22 * p2 ^ 2 / 2) _ p2 :=
    (((hasDerivAt_id' _).const_mul (G12 * p1)).const_add (G11 * p1 ^ 2 / 2)).fun_add ((((hasDerivAt_id' _).fun_pow 2).const_mul G22).div_const 2)
  rw [hder1.deriv, hder2.deriv]
  ring

/-- The quadratic form QS of the density deviations is the sum of (d1 + G12·d2/G11)² with coefficient G11 and d2² with coefficient (G11·G22 − G12²)/G11. -/
theorem quadratic_form_completed_square (G11 G22 G12 d1 d2 QS : ℝ) (hG11 : 0 < G11) (hG22 : 0 < G22)
    (eQS : QS = G11 * d1 ^ 2 + 2 * G12 * d1 * d2 + G22 * d2 ^ 2) :
    QS = G11 * (d1 + G12 * d2 / G11) ^ 2 + (G11 * G22 - G12 ^ 2) * d2 ^ 2 / G11 := by
  subst eQS
  field_simp
  ring

/-- For equal masses, the squared growth rate cc·k² − hb²·k⁴/(4·M1²) takes the value (M1·cc/hb)² at the wave number k = √(2·cc)·M1/hb. -/
theorem equal_mass_squared_growth_rate_at_given_wave_number (M1 hb cc : ℝ) (hM1 : 0 < M1) (hhb : 0 < hb) (hcc : 0 < cc) :
    cc * (√(2 * cc) * M1 / hb) ^ 2 - hb ^ 2 * (√(2 * cc) * M1 / hb) ^ 4 / (4 * M1 ^ 2) = (M1 * cc / hb) ^ 2 := by
  field_simp
  rw [Real.sq_sqrt (by positivity)]
  ring

end InteractionEnergyAndGrowthRateOf
